import Mathlib

/-!
# Corrections to the combining rule for Hamaker constants across a liquid

Half-spaces 1 and 2 face each other across liquid 3. A₁₃₂ is their nonretarded Hamaker constant, positive for attraction; Aᵢⱼ is that of materials i and j across vacuum. With s1, s2, s3 denoting √A₁₁, √A₂₂, √A₃₃, the combining rule estimates A₁₃₂ as (s1−s3)(s2−s3).

Additive pair energies give A₁₃₂ = A₁₂+A₃₃−A₁₃−A₂₃. The factors g12, g13, g23 are the ratios Aᵢⱼ/√(AᵢᵢAⱼⱼ).

In Lifshitz theory, the permittivities εⱼ at imaginary frequency iξ are assumed to satisfy (εⱼ−1)/(εⱼ+1) = pⱼf(ξ), with a common shape f, f(0) = 1, and small amplitudes p1, p2, p3. Sₖ is (3/2)k_BT times the sum of fᵏ over Matsubara frequencies, the zero-frequency term halved. The leading relative corrections in the amplitudes, in units of S₄/S₂, are taken as given: p3(p1+p2)+(p1−p3)(p2−p3)/8 for A₁₃₂, and (pⱼ²+pⱼp3+p3²)/16 for each factor sⱼ−s3.

The theorems are algebraic identities in positive variables.
-/

open Real

namespace CorrectionsToTheCombiningRuleFor

/-- The pair-sum Hamaker constant A₁₂ + A₃₃ − A₁₃ − A₂₃, with each cross term written as Aᵢⱼ = gᵢⱼsᵢsⱼ, equals the combining-rule product (s1 − s3)(s2 − s3) plus the correction (1 − g13)·s1·s3 + (1 − g23)·s2·s3 − (1 − g12)·s1·s2. -/
theorem pair_sum_hamaker_eq_combining_rule_plus_corrections (s1 s2 s3 g12 g13 g23 : ℝ) (hs1 : 0 < s1) (hs2 : 0 < s2) (hs3 : 0 < s3) (hg12 : 0 < g12)
    (hg13 : 0 < g13) (hg23 : 0 < g23) :
    g12 * s1 * s2 + s3 ^ 2 - g13 * s1 * s3 - g23 * s2 * s3 = (s1 - s3) * (s2 - s3) + (1 - g13) * s1 * s3 + (1 - g23) * s2 * s3 - (1 - g12) * s1 * s2 := by
  ring

/-- For two bodies of the same material, the pair-sum Hamaker constant A₁₃₁ = s1² + s3² − 2·g13·s1·s3 equals the square (s1 − s3)² plus the correction 2(1 − g13)·s1·s3. -/
theorem identical_bodies_hamaker_eq_square_plus_correction (s1 s3 g13 : ℝ) (hs1 : 0 < s1) (hs3 : 0 < s3) (hg13 : 0 < g13) :
    s1 ^ 2 + s3 ^ 2 - 2 * g13 * s1 * s3 = (s1 - s3) ^ 2 + 2 * (1 - g13) * s1 * s3 := by
  ring

/-- The leading relative correction to the Lifshitz constant A₁₃₂, minus those to the two factors of the combining rule, equals [13·p3·(p1 + p2) − (p1 − p2)²]/16 in units of S₄/S₂. -/
theorem combining_rule_leading_relative_error_coefficient (p1 p2 p3 : ℝ) (hp1 : 0 < p1) (hp2 : 0 < p2) (hp3 : 0 < p3) :
    p3 * (p1 + p2) + (p1 - p3) * (p2 - p3) / 8 - (p1 ^ 2 + p1 * p3 + p3 ^ 2) / 16 - (p2 ^ 2 + p2 * p3 + p3 ^ 2) / 16 = (13 * p3 * (p1 + p2) - (p1 - p2) ^ 2) / 16 := by
  ring

end CorrectionsToTheCombiningRuleFor
